# For positive hopping t and repulsion U, the effective U of a Hubbard-dimer defect lies below U/2 and tends to 2t as U grows

I compute the total energies of a defect with zero, one and two electrons, form $E_2-2E_1+E_0$, and put the result into a model Hamiltonian as the on-site repulsion. My defect has two equivalent sites, so I tried the same step on a Hubbard dimer with hopping 1 eV and repulsion 3 eV. The second difference came out as 1 eV, and even a repulsion of 30 eV doesn't bring it to 2 eV. Have I made a mistake, or is the second difference not the $U$ I put in?

## The second difference belongs to the whole defect, not to one site

Your arithmetic is right, but the second difference is not the $U$ you put in. At weak repulsion both electrons occupy the bonding orbital and meet on the same site half the time, which costs about $U/2$. At strong repulsion they avoid each other, and the cost is the lost kinetic energy, at most $2t$.

Take $t,U>0$ and $E_0=0$. Both energies come from a matrix with rows $(0,-b)$ and $(-b,U)$, where $b>0$. For an eigenvector $(v_0,v_1)$ with eigenvalue $e$,

$$-b\,v_1=e\,v_0,\qquad -b\,v_0+U v_1=e\,v_1 .$$

Eliminating either component gives $e^2-Ue-b^2=0$, whose lower root is $\tfrac12\big(U-\sqrt{U^2+4b^2}\big)$. One electron has $b=t$ and no repulsion, so $E_1=-t$. The two-electron singlet block has $b=2t$. With $S_U=\sqrt{U^2+16t^2}$, the effective interaction is

$$u=E_2-2E_1+E_0=2t+\tfrac12(U-S_U).$$

The rest follows by comparing squares of positive numbers:

- $S_U<U+4t$, because $(U+4t)^2=S_U^2+8Ut$. Hence $u>0$.
- $4t<S_U<4t+U^2/(8t)$. Hence $U/2-U^2/(16t)<u<U/2$.
- $U<S_U<U+8t^2/U$. Hence $2t-4t^2/U<u<2t$, and $u\to2t$ as $U\to\infty$.
- For $U<V$, $(S_U+V-U)^2-S_V^2=2(V-U)(S_U-U)>0$. Hence $S_V-S_U<V-U$, and $u$ increases strictly.

To recover the repulsion, square $S_U=U+4t-2u$. This gives $U(2t-u)=u(4t-u)$, so

$$U=\frac{u(4t-u)}{2t-u}.$$

Your numbers, $t=1$ and $u=1$, return $U=3$. If this dimer describes the defect, with equal site energies, negligible intersite repulsion, fixed geometry and a known $t$, this conversion leads from the exact total energies to the on-site parameter. It doesn't apply to restricted Hartree–Fock energies: there both electrons stay in the bonding orbital, and the dimer gives $u=U/2$ at every $U$.

Positivity needs $t\neq0$. At $t=0$ and $U>0$ the two electrons sit on separate sites, $E_1=E_2=0$, and $u=0$ whatever the repulsion.

In the Lean file, `IsGroundEnergy H E` says that `E` is the least real eigenvalue of `H` with a nonzero real eigenvector. The matrices `oneElectron t` and `singletBlock t U` fix the sign convention $-t$ and put both site energies at zero; the singlet basis is the covalent state and the even ionic state. `effectiveU` is the second difference, used with `E0` equal to `0`.

The main theorem, `effectiveU_two_site_defect`, takes `E2` as a function of `U` that is the ground energy of the singlet block at each positive `U`. It concludes $0<u<U/2$, strict monotonicity on `Set.Ioi 0`, and the limit $2t$. The triplet and the odd ionic singlet are left out of the matrix. They lie at $0$ and $U$, above the negative lower root of the singlet block, so $E_2$ is still the two-electron ground energy of the dimer. Intersite repulsion, lattice relaxation and the finite-size errors of charged supercells are not modelled.

```lean
import Mathlib

open Matrix Filter Topology

namespace TwoSiteDefect

/-- `E` is the ground energy of the real two-state Hamiltonian `H`: the least of its real
eigenvalues, each belonging to a nonzero real eigenvector. -/
def IsGroundEnergy (H : Matrix (Fin 2) (Fin 2) ℝ) (E : ℝ) : Prop :=
  IsLeast {e : ℝ | ∃ v : Fin 2 → ℝ, v ≠ 0 ∧ H *ᵥ v = e • v} E

/-- One electron hopping between the two sites of the defect with amplitude `-t`. -/
def oneElectron (t : ℝ) : Matrix (Fin 2) (Fin 2) ℝ := !![0, -t; -t, 0]

/-- Two electrons in the singlet block of the Hubbard dimer, in the basis of the covalent
singlet and the even ionic singlet, with on-site repulsion `U`. -/
def singletBlock (t U : ℝ) : Matrix (Fin 2) (Fin 2) ℝ := !![0, -(2 * t); -(2 * t), U]

/-- The effective interaction of a defect whose energies with zero, one and two electrons
are `E0`, `E1` and `E2`: the second difference of the energy in the electron number. -/
def effectiveU (E0 E1 E2 : ℝ) : ℝ := E2 - 2 * E1 + E0

/-- Two levels at energies `0` and `U`, coupled by `-b` with `b > 0`, have the ground energy
`(U - √(U² + 4b²)) / 2`. -/
theorem twoLevel_groundEnergy {b : ℝ} (hb : 0 < b) (U : ℝ) :
    IsGroundEnergy !![0, -b; -b, U] ((U - √(U ^ 2 + 4 * b ^ 2)) / 2) := by
  have hs := Real.sq_sqrt (show 0 ≤ U ^ 2 + 4 * b ^ 2 by positivity)
  -- the eigenvalue equation in components
  have heig : ∀ (w : Fin 2 → ℝ) (e : ℝ), !![0, -b; -b, U] *ᵥ w = e • w ↔
      (-b * w 1 = e * w 0 ∧ -b * w 0 + U * w 1 = e * w 1) := by
    intro w e
    simp [funext_iff, Fin.forall_fin_two, dotProduct, Fin.sum_univ_two]
  unfold IsGroundEnergy
  constructor
  · -- the lower root is attained on an explicit eigenvector
    refine ⟨![b, -((U - √(U ^ 2 + 4 * b ^ 2)) / 2)], ?_, (heig _ _).2 ⟨?_, ?_⟩⟩
    · intro h
      have h0 : b = 0 := congrFun h 0
      exact hb.ne' h0
    · show -b * -((U - √(U ^ 2 + 4 * b ^ 2)) / 2) = (U - √(U ^ 2 + 4 * b ^ 2)) / 2 * b
      ring
    · show -b * b + U * -((U - √(U ^ 2 + 4 * b ^ 2)) / 2)
        = (U - √(U ^ 2 + 4 * b ^ 2)) / 2 * -((U - √(U ^ 2 + 4 * b ^ 2)) / 2)
      linear_combination hs / 4
  · -- every eigenvalue solves the characteristic equation
    rintro e ⟨v, hv, h⟩
    obtain ⟨h0, h1⟩ := (heig v e).1 h
    have hc0 : (e ^ 2 - U * e - b ^ 2) * v 0 = 0 := by
      linear_combination (U - e) * h0 + b * h1
    have hc1 : (e ^ 2 - U * e - b ^ 2) * v 1 = 0 := by
      linear_combination b * h0 - e * h1
    have hchar : e ^ 2 - U * e - b ^ 2 = 0 := by
      by_contra hne
      apply hv
      ext i
      fin_cases i
      · exact (mul_eq_zero.1 hc0).resolve_left hne
      · exact (mul_eq_zero.1 hc1).resolve_left hne
    have habs := Real.abs_le_sqrt
      (show (2 * e - U) ^ 2 ≤ U ^ 2 + 4 * b ^ 2 by nlinarith)
    have hlow := (abs_le.1 habs).1
    linarith

/-- For `t > 0` the effective interaction of the two-site defect, with the empty defect at
energy zero, is `2t + (U - √(U² + 16t²)) / 2`. -/
theorem effectiveU_eq {t U E1 E2 : ℝ} (ht : 0 < t)
    (h1 : IsGroundEnergy (oneElectron t) E1) (h2 : IsGroundEnergy (singletBlock t U) E2) :
    effectiveU 0 E1 E2 = 2 * t + (U - √(U ^ 2 + 16 * t ^ 2)) / 2 := by
  have e1 : E1 = (0 - √(0 ^ 2 + 4 * t ^ 2)) / 2 :=
    IsLeast.unique h1 (twoLevel_groundEnergy ht 0)
  have e2 : E2 = (U - √(U ^ 2 + 4 * (2 * t) ^ 2)) / 2 :=
    IsLeast.unique h2 (twoLevel_groundEnergy (by positivity) U)
  have r1 : √(0 ^ 2 + 4 * t ^ 2) = 2 * t := by
    rw [show (0 : ℝ) ^ 2 + 4 * t ^ 2 = (2 * t) ^ 2 by ring]
    exact Real.sqrt_sq (by positivity)
  rw [r1] at e1
  rw [show U ^ 2 + 4 * (2 * t) ^ 2 = U ^ 2 + 16 * t ^ 2 by ring] at e2
  unfold effectiveU
  rw [e1, e2]
  ring

/-- Weak coupling: for `t, U > 0` the effective interaction lies below `U/2`, by less than
`U²/(16t)`. -/
theorem weak_coupling {t U E1 E2 : ℝ} (ht : 0 < t) (hU : 0 < U)
    (h1 : IsGroundEnergy (oneElectron t) E1) (h2 : IsGroundEnergy (singletBlock t U) E2) :
    U / 2 - U ^ 2 / (16 * t) < effectiveU 0 E1 E2 ∧ effectiveU 0 E1 E2 < U / 2 := by
  rw [effectiveU_eq ht h1 h2]
  have hq : U ^ 2 / (16 * t) * (16 * t) = U ^ 2 := div_mul_cancel₀ _ (by positivity)
  have hq0 : 0 < U ^ 2 / (16 * t) := by positivity
  have hup : √(U ^ 2 + 16 * t ^ 2) < 4 * t + 2 * (U ^ 2 / (16 * t)) :=
    (Real.sqrt_lt' (by positivity)).2 (by nlinarith [pow_pos hq0 2])
  have hlo : 4 * t < √(U ^ 2 + 16 * t ^ 2) :=
    (Real.lt_sqrt (by positivity)).2 (by nlinarith [pow_pos hU 2])
  constructor <;> linarith

/-- Strong coupling: for `t, U > 0` the effective interaction lies below `2t`, by less than
the superexchange energy `4t²/U`. -/
theorem strong_coupling {t U E1 E2 : ℝ} (ht : 0 < t) (hU : 0 < U)
    (h1 : IsGroundEnergy (oneElectron t) E1) (h2 : IsGroundEnergy (singletBlock t U) E2) :
    2 * t - 4 * t ^ 2 / U < effectiveU 0 E1 E2 ∧ effectiveU 0 E1 E2 < 2 * t := by
  rw [effectiveU_eq ht h1 h2]
  have hr : 4 * t ^ 2 / U * U = 4 * t ^ 2 := div_mul_cancel₀ _ hU.ne'
  have hr0 : 0 < 4 * t ^ 2 / U := by positivity
  have hup : √(U ^ 2 + 16 * t ^ 2) < U + 2 * (4 * t ^ 2 / U) :=
    (Real.sqrt_lt' (by positivity)).2 (by nlinarith [pow_pos hr0 2])
  have hlo : U < √(U ^ 2 + 16 * t ^ 2) :=
    (Real.lt_sqrt hU.le).2 (by nlinarith [pow_pos ht 2])
  constructor <;> linarith

/-- For `t > 0` the effective interaction of the two-site defect is positive and less than
`U/2` at every `U > 0`, increases strictly with `U > 0`, and tends to `2t` as `U` tends to
infinity. -/
theorem effectiveU_two_site_defect {t E1 : ℝ} {E2 : ℝ → ℝ} (ht : 0 < t)
    (h1 : IsGroundEnergy (oneElectron t) E1)
    (h2 : ∀ U, 0 < U → IsGroundEnergy (singletBlock t U) (E2 U)) :
    (∀ U, 0 < U → 0 < effectiveU 0 E1 (E2 U) ∧ effectiveU 0 E1 (E2 U) < U / 2) ∧
    StrictMonoOn (fun U => effectiveU 0 E1 (E2 U)) (Set.Ioi 0) ∧
    Tendsto (fun U => effectiveU 0 E1 (E2 U)) atTop (𝓝 (2 * t)) := by
  refine ⟨fun U hU => ⟨?_, (weak_coupling ht hU h1 (h2 U hU)).2⟩, ?_, ?_⟩
  · rw [effectiveU_eq ht h1 (h2 U hU)]
    have hup : √(U ^ 2 + 16 * t ^ 2) < U + 4 * t :=
      (Real.sqrt_lt' (by positivity)).2 (by nlinarith [mul_pos hU ht])
    linarith
  · -- the square root grows more slowly than `U` itself
    intro U hU V hV hUV
    have hU' : 0 < U := hU
    have hV' : 0 < V := hV
    show effectiveU 0 E1 (E2 U) < effectiveU 0 E1 (E2 V)
    rw [effectiveU_eq ht h1 (h2 U hU'), effectiveU_eq ht h1 (h2 V hV')]
    have hs := Real.sq_sqrt (show 0 ≤ U ^ 2 + 16 * t ^ 2 by positivity)
    have hlo : U < √(U ^ 2 + 16 * t ^ 2) :=
      (Real.lt_sqrt hU'.le).2 (by nlinarith [pow_pos ht 2])
    have hup : √(V ^ 2 + 16 * t ^ 2) < √(U ^ 2 + 16 * t ^ 2) + (V - U) :=
      (Real.sqrt_lt' (by linarith)).2
        (by nlinarith [mul_pos (sub_pos.2 hUV) (sub_pos.2 hlo)])
    linarith
  · -- squeeze between the two strong-coupling bounds
    have hz : Tendsto (fun U : ℝ => 4 * t ^ 2 / U) atTop (𝓝 0) :=
      tendsto_const_nhds.div_atTop tendsto_id
    have hl : Tendsto (fun U : ℝ => 2 * t - 4 * t ^ 2 / U) atTop (𝓝 (2 * t)) := by
      simpa using (tendsto_const_nhds (x := 2 * t)).sub hz
    refine tendsto_of_tendsto_of_tendsto_of_le_of_le' hl tendsto_const_nhds ?_ ?_
    · filter_upwards [eventually_gt_atTop (0 : ℝ)] with U hU
      exact (strong_coupling ht hU h1 (h2 U hU)).1.le
    · filter_upwards [eventually_gt_atTop (0 : ℝ)] with U hU
      exact (strong_coupling ht hU h1 (h2 U hU)).2.le

/-- For `t, U > 0` the on-site repulsion is recovered from the effective interaction `u` and
the hopping as `U = u (4t - u) / (2t - u)`. -/
theorem bareU_from_effectiveU {t U E1 E2 : ℝ} (ht : 0 < t) (hU : 0 < U)
    (h1 : IsGroundEnergy (oneElectron t) E1) (h2 : IsGroundEnergy (singletBlock t U) E2) :
    U = effectiveU 0 E1 E2 * (4 * t - effectiveU 0 E1 E2) / (2 * t - effectiveU 0 E1 E2) := by
  have hpos : 0 < 2 * t - effectiveU 0 E1 E2 :=
    sub_pos.2 (strong_coupling ht hU h1 h2).2
  have hs := Real.sq_sqrt (show 0 ≤ U ^ 2 + 16 * t ^ 2 by positivity)
  rw [eq_div_iff hpos.ne', effectiveU_eq ht h1 h2]
  linear_combination hs / 4

end TwoSiteDefect
```

```lean
#print axioms TwoSiteDefect.effectiveU_two_site_defect
#print axioms TwoSiteDefect.bareU_from_effectiveU
```

```
'TwoSiteDefect.effectiveU_two_site_defect' depends on axioms: [propext, Classical.choice, Quot.sound]
'TwoSiteDefect.bareU_from_effectiveU' depends on axioms: [propext, Classical.choice, Quot.sound]
```

`twoLevel_groundEnergy` solves the general matrix. It shows that the lower root $e$ is attained on the unnormalised eigenvector $(b,-e)$. For an arbitrary eigenvalue $e$, `linear_combination` performs the elimination, a nonzero component yields the characteristic equation, and `Real.abs_le_sqrt` turns $(2e-U)^2=U^2+4b^2$ into the lower bound.

`effectiveU_eq` then obtains the formula for $u$ from the uniqueness of a least element. In `weak_coupling` and `strong_coupling`, `Real.lt_sqrt` and `Real.sqrt_lt'` reduce each bound on $S_U$ to a comparison of squares, which `nlinarith` closes. The main theorem treats positivity and monotonicity the same way, and gets the limit by squeezing $u$ between the strong-coupling bounds. Finally, `bareU_from_effectiveU` uses $u<2t$ to clear the positive denominator and checks the remaining identity from $S_U^2=U^2+16t^2$.
